import Mathlib

/-!
# Kirkwood's second-cumulant correction to the Bragg–Williams theory of ordering

Equal numbers of A and B atoms occupy two rigid sublattices of nn sites each. Every site has zz nearest neighbours, all on the other sublattice; σ = +1 marks A and σ = −1 marks B. The temperature-independent bond energies eAA, eBB, eAB define the coupling jj = (eAA+eBB−2·eAB)/4 > 0. Further, tt is the thermal energy k_BT, kk = jj/tt, and x is the long-range order parameter, the antisite fraction being (1−x)/2.

varH is the energy variance over equally weighted arrangements at fixed x, divided by jj²(1−x²)². Kirkwood's expansion, truncated after this second cumulant, gives the infinite lattice's free energy per site divided by k_BT, taken here as given:

phi = −gm − zz·kk·x²/2 − zz·kk²(1−x²)²/4.

Here gm = ln 2 − [(1+x)ln(1+x)+(1−x)ln(1−x)]/2 is the entropy per site, in units of k_B, of random placement on each sublattice.
-/

open Real

namespace KirkwoodSSecondCumulantCorrectionTo

/-- The contributions to the scaled energy variance from a second bond that is identical to the first, shares one site with it, or shares none, added and multiplied by the nn·zz choices of the first bond, equal varH = zz·nn²(nn−zz)/(nn−1)². -/
theorem bond_pair_contributions_sum_to_closed_form (nn zz varH : ℝ) (hnn : 0 < nn) (hzz : 0 < zz) (hne : (nn - 1) ^ 2 ≠ 0)
    (hne1 : nn - 1 ≠ 0) (evarH : varH = zz * nn ^ 2 * (nn - zz) / (nn - 1) ^ 2) :
    nn * zz * (1 - 2 * (zz - 1) / (nn - 1) + (nn * zz - 2 * zz + 1) / (nn - 1) ^ 2) = varH := by
  subst evarH
  field_simp
  ring

/-- At fixed order x, the derivative ∂phi/∂kk, which is the energy per site in units of jj, equals −zz[x² + kk(1−x²)²]/2. -/
theorem energy_per_site_at_fixed_order (x zz kk : ℝ) (hx : 0 < x) (hzz : 0 < zz) (hkk : 0 < kk) :
    deriv (fun kk ↦ (-(log 2 - ((1 + x) * log (1 + x) + (1 - x) * log (1 - x)) / 2)) - zz * kk * x ^ 2 / 2 - zz * kk ^ 2 * (1 - x ^ 2) ^ 2 / 4) kk = (-zz) * (x ^ 2 + kk * (1 - x ^ 2) ^ 2) / 2 := by
  have hder : HasDerivAt (fun kk ↦ (-(log 2 - ((1 + x) * log (1 + x) + (1 - x) * log (1 - x)) / 2)) - zz * kk * x ^ 2 / 2 - zz * kk ^ 2 * (1 - x ^ 2) ^ 2 / 4) _ kk :=
    (((((hasDerivAt_id' _).const_mul zz).mul_const (x ^ 2)).div_const 2).const_sub (-(log 2 - ((1 + x) * log (1 + x) + (1 - x) * log (1 - x)) / 2))).fun_sub (((((hasDerivAt_id' _).fun_pow 2).const_mul zz).mul_const ((1 - x ^ 2) ^ 2)).div_const 4)
  rw [hder.deriv]
  ring

/-- At fixed order x, the entropy per site in units of k_B, kk·∂phi/∂kk − phi, equals the random-placement value gm minus zz·kk²(1−x²)²/4. -/
theorem entropy_per_site_at_fixed_order (x zz kk gm phi : ℝ) (hx : 0 < x) (hzz : 0 < zz) (hkk : 0 < kk)
    (egm : gm = log 2 - ((1 + x) * log (1 + x) + (1 - x) * log (1 - x)) / 2)
    (ephi : phi = (-gm) - zz * kk * x ^ 2 / 2 - zz * kk ^ 2 * (1 - x ^ 2) ^ 2 / 4) :
    kk * deriv (fun kk ↦ (-(log 2 - ((1 + x) * log (1 + x) + (1 - x) * log (1 - x)) / 2)) - zz * kk * x ^ 2 / 2 - zz * kk ^ 2 * (1 - x ^ 2) ^ 2 / 4) kk - phi = gm - zz * kk ^ 2 * (1 - x ^ 2) ^ 2 / 4 := by
  subst ephi egm
  have hder : HasDerivAt (fun kk ↦ (-(log 2 - ((1 + x) * log (1 + x) + (1 - x) * log (1 - x)) / 2)) - zz * kk * x ^ 2 / 2 - zz * kk ^ 2 * (1 - x ^ 2) ^ 2 / 4) _ kk :=
    (((((hasDerivAt_id' _).const_mul zz).mul_const (x ^ 2)).div_const 2).const_sub (-(log 2 - ((1 + x) * log (1 + x) + (1 - x) * log (1 - x)) / 2))).fun_sub (((((hasDerivAt_id' _).fun_pow 2).const_mul zz).mul_const ((1 - x ^ 2) ^ 2)).div_const 4)
  rw [hder.deriv]
  ring

/-- The fraction of unlike bonds, expressed as 1/2 − (∂phi/∂kk)/zz, equals the random-placement value (1+x²)/2 plus the short-range-order term kk(1−x²)²/2. -/
theorem unlike_bond_fraction_at_fixed_order (x zz kk : ℝ) (hx : 0 < x) (hzz : 0 < zz) (hkk : 0 < kk) :
    1 / 2 - deriv (fun kk ↦ (-(log 2 - ((1 + x) * log (1 + x) + (1 - x) * log (1 - x)) / 2)) - zz * kk * x ^ 2 / 2 - zz * kk ^ 2 * (1 - x ^ 2) ^ 2 / 4) kk / zz = (1 + x ^ 2) / 2 + kk * (1 - x ^ 2) ^ 2 / 2 := by
  have hder : HasDerivAt (fun kk ↦ (-(log 2 - ((1 + x) * log (1 + x) + (1 - x) * log (1 - x)) / 2)) - zz * kk * x ^ 2 / 2 - zz * kk ^ 2 * (1 - x ^ 2) ^ 2 / 4) _ kk :=
    (((((hasDerivAt_id' _).const_mul zz).mul_const (x ^ 2)).div_const 2).const_sub (-(log 2 - ((1 + x) * log (1 + x) + (1 - x) * log (1 - x)) / 2))).fun_sub (((((hasDerivAt_id' _).fun_pow 2).const_mul zz).mul_const ((1 - x ^ 2) ^ 2)).div_const 4)
  rw [hder.deriv]
  field_simp
  ring

/-- For x = 0 and kk = jj/tt, the energy per site −tt²·dphi/dtt equals −zz·jj²/(2·tt). -/
theorem energy_per_site_of_disordered_state (zz tt jj : ℝ) (hzz : 0 < zz) (htt : 0 < tt) (hjj : 0 < jj) :
    (-tt ^ 2) * deriv (fun tt ↦ (-(log 2 - ((1 + 0) * log (1 + 0) + (1 - 0) * log (1 - 0)) / 2)) - zz * (jj / tt) * 0 ^ 2 / 2 - zz * (jj / tt) ^ 2 * (1 - 0 ^ 2) ^ 2 / 4) tt = (-zz) * jj ^ 2 / (2 * tt) := by
  have hder : HasDerivAt (fun tt ↦ (-(log 2 - ((1 + 0) * log (1 + 0) + (1 - 0) * log (1 - 0)) / 2)) - zz * (jj / tt) * 0 ^ 2 / 2 - zz * (jj / tt) ^ 2 * (1 - 0 ^ 2) ^ 2 / 4) _ tt :=
    ((((((hasDerivAt_const _ jj).fun_div (hasDerivAt_id' _) (by positivity)).const_mul zz).mul_const (0 ^ 2)).div_const 2).const_sub (-(log 2 - ((1 + 0) * log (1 + 0) + (1 - 0) * log (1 - 0)) / 2))).fun_sub ((((((hasDerivAt_const _ jj).fun_div (hasDerivAt_id' _) (by positivity)).fun_pow 2).const_mul zz).mul_const ((1 - 0 ^ 2) ^ 2)).div_const 4)
  rw [hder.deriv]
  grind

/-- The derivative of the disordered state's energy per site, −zz·jj²/(2·tt), with respect to tt = k_BT equals zz(jj/tt)²/2. This is that state's configurational heat capacity per site in units of k_B. -/
theorem heat_capacity_of_disordered_state (zz tt jj : ℝ) (hzz : 0 < zz) (htt : 0 < tt) (hjj : 0 < jj) :
    deriv (fun tt ↦ (-zz) * jj ^ 2 / (2 * tt)) tt = zz * (jj / tt) ^ 2 / 2 := by
  have hder : HasDerivAt (fun tt ↦ (-zz) * jj ^ 2 / (2 * tt)) _ tt :=
    (hasDerivAt_const _ ((-zz) * jj ^ 2)).fun_div ((hasDerivAt_id' _).const_mul 2) (by positivity)
  rw [hder.deriv]
  ring

end KirkwoodSSecondCumulantCorrectionTo
